import Mathlib

/-!
# Two-cycles of the lagged iteration for an Eyring viscosity

A purely viscous layer is sheared uniformly at an imposed rate. Its viscosity follows Eyring's law η = η₀x/sinh x, with x the dimensionless stress. Evaluating the viscosity at the preceding stress gives the iteration x ↦ Gx/sinh x, with G the dimensionless load. A two-cycle alternates between stresses a < b sharing one value of ψ = ln(sinh x/x²).

Let m(x) = x coth x − 1 = −d ln η/d ln x. In the theorems, A = m(a) and B = m(b), with 0 < A < 1 < B, and t = −ln A > 0. Along the family of two-cycles, d ln G/dψ = 1 + 1/(A − 1) + 1/(B − 1). The auxiliary function χ(m) = m − 1 − ln m serves to compare B with 1/A, which determines the sign of this derivative.
-/

open Real

namespace TwoCyclesOfTheLaggedIteration

/-- For positive A and B, both different from 1, the expression 1 + 1/(A − 1) + 1/(B − 1) for d ln G/dψ along the two-cycles equals (1 − AB)/((1 − A)(B − 1)). -/
theorem cycle_load_slope_as_single_fraction (A B : ℝ) (hA : 0 < A) (hB : 0 < B) (hne : A - 1 ≠ 0) (hne1 : B - 1 ≠ 0)
    (hne2 : (1 - A) * (B - 1) ≠ 0) :
    1 + 1 / (A - 1) + 1 / (B - 1) = (1 - A * B) / ((1 - A) * (B - 1)) := by
  grind

/-- For t > 0, the difference between χ(1/A) = exp(t) − 1 − t and χ(A) = exp(−t) − 1 + t, where A = exp(−t), equals 2(sinh t − t). -/
theorem chi_difference_at_reciprocal_arguments (t : ℝ) (ht : 0 < t) :
    exp t - 1 - t - (exp (-t) - 1 + t) = 2 * (sinh t - t) := by
  simp only [Real.sinh_eq, Real.cosh_eq, Real.tanh_eq_sinh_div_cosh]
  field_simp
  ring

end TwoCyclesOfTheLaggedIteration
